import Mathlib

/-!
# Residual splitting under off-resonance CW decoupling: dependence on the coupling

Two spins 1/2 of different isotopes have a secular scalar coupling J. Spin I is observed while spin S is irradiated continuously. In the rotating-wave approximation, with no relaxation and no action of the irradiation on I, the rotating-frame Hamiltonian is H/h = d·S_z + ν₁·S_x + J·I_z·S_z. The two inner lines of the I spectrum are then separated by the residual splitting

J_r = √((d + J/2)² + ν₁²) − √((d − J/2)² + ν₁²),

which is taken here as given.

In the theorems, ds is the irradiation offset d and vs is the irradiation amplitude (nutation frequency) ν₁, both positive. The variable x is the coupling J, allowed to be any real number, and fx is J_r at coupling x. W0 = √(d² + ν₁²) is the magnitude Ω of the effective field on S without coupling. All these quantities are in hertz.
-/

open Real

namespace ResidualSplittingUnderOffResonanceCw

/-- At fixed offset d and amplitude ν₁, the derivative of the residual splitting J_r with respect to the coupling J, taken at J = 0, equals d/Ω, where Ω = √(d² + ν₁²). -/
theorem residual_splitting_slope_at_zero_coupling (ds vs W0 : ℝ) (hds : 0 < ds) (hvs : 0 < vs) (eW0 : W0 = √(ds ^ 2 + vs ^ 2)) :
    deriv (fun x ↦ √((ds + x / 2) ^ 2 + vs ^ 2) - √((ds - x / 2) ^ 2 + vs ^ 2)) 0 = ds / W0 := by
  subst eW0
  have hder : HasDerivAt (fun x ↦ √((ds + x / 2) ^ 2 + vs ^ 2) - √((ds - x / 2) ^ 2 + vs ^ 2)) _ 0 :=
    ((((((hasDerivAt_id' _).div_const 2).const_add ds).fun_pow 2).add_const (vs ^ 2)).sqrt (by positivity)).fun_sub ((((((hasDerivAt_id' _).div_const 2).const_sub ds).fun_pow 2).add_const (vs ^ 2)).sqrt (by positivity))
  rw [hder.deriv]
  ring

/-- At fixed offset and amplitude, replacing the coupling J by −J changes the expression for the residual splitting from J_r to −J_r. -/
theorem residual_splitting_odd_in_coupling (ds vs x fx : ℝ) (hds : 0 < ds) (hvs : 0 < vs)
    (efx : fx = √((ds + x / 2) ^ 2 + vs ^ 2) - √((ds - x / 2) ^ 2 + vs ^ 2)) :
    √((ds + (-x) / 2) ^ 2 + vs ^ 2) - √((ds - (-x) / 2) ^ 2 + vs ^ 2) = -fx := by
  subst efx
  ring

end ResidualSplittingUnderOffResonanceCw
